import Mathlib

/-!
# Layer count and capacity of a three-dimensional memory with staircase contacts

In a three-dimensional memory array, each word-line layer needs a contact pad on a staircase. Cells and stairs share a fixed length L along the word lines, and no layer has cells beside the stairs. Each layer stores a fixed number of bits per unit of cell length; capacity here means the stored bits divided by this number.

N is the number of layers, treated as continuous, and t is the total stair length per layer. In the row-by-row description, nu is the number of flights of stairs, each with a pad for every layer. Each flight has r full rows, a row holds M pads side by side, and s is the length of a row along the word lines. The layer count is then M·r. Finally, d is the number of layers that need a pad but store no data.
-/

open Real

namespace LayerCountAndCapacityOfA

/-- The derivative of the capacity N(L − tN) with respect to the layer count N is L − 2tN. -/
theorem deriv_capacity_layer_count (N L t : ℝ) (hN : 0 < N) (hL : 0 < L) (ht : 0 < t) :
    deriv (fun N ↦ N * (L - t * N)) N = L - 2 * t * N := by
  have hder : HasDerivAt (fun N ↦ N * (L - t * N)) _ N :=
    (hasDerivAt_id' _).fun_mul (((hasDerivAt_id' _).const_mul t).const_sub L)
  rw [hder.deriv]
  ring

/-- The capacity equals L²/(4t) minus t times the squared deviation of the layer count from L/(2t). -/
theorem capacity_eq_completed_square (N L t : ℝ) (hN : 0 < N) (hL : 0 < L) (ht : 0 < t) :
    N * (L - t * N) = L ^ 2 / (4 * t) - t * (N - L / (2 * t)) ^ 2 := by
  field_simp
  ring

/-- With r full rows per flight, the capacity is M·nu·s times the difference between the square of L/(2·nu·s) and the squared deviation of r from L/(2·nu·s). -/
theorem full_row_capacity_eq_completed_square (L M nu s r : ℝ) (hL : 0 < L) (hM : 0 < M) (hnu : 0 < nu) (hs : 0 < s) (hr : 0 < r) :
    M * r * (L - nu * s * r) = M * nu * s * ((L / (2 * nu * s)) ^ 2 - (r - L / (2 * nu * s)) ^ 2) := by
  field_simp
  ring

/-- Going from r to r + 1 full rows in each flight changes the capacity by M(L − nu·s(2r + 1)). -/
theorem capacity_change_of_additional_row (L M nu s r : ℝ) (hL : 0 < L) (hM : 0 < M) (hnu : 0 < nu) (hs : 0 < s) (hr : 0 < r) :
    M * (r + 1) * (L - nu * s * (r + 1)) - M * r * (L - nu * s * r) = M * (L - nu * s * (2 * r + 1)) := by
  ring

/-- When d of the N layers store no data, the derivative of the capacity with respect to N is 2t times the difference between (L/t + d)/2 and N. -/
theorem deriv_capacity_with_dataless_layers (N L t d : ℝ) (hN : 0 < N) (hL : 0 < L) (ht : 0 < t) (hd : 0 < d) :
    deriv (fun N ↦ (N - d) * (L - t * N)) N = 2 * t * ((L / t + d) / 2 - N) := by
  have hder : HasDerivAt (fun N ↦ (N - d) * (L - t * N)) _ N :=
    ((hasDerivAt_id' _).sub_const d).fun_mul (((hasDerivAt_id' _).const_mul t).const_sub L)
  rw [hder.deriv]
  field_simp
  ring

end LayerCountAndCapacityOfA
